import Mathlib

/-!
# Steady ion flux to a nanowire growing in a template pore

Metal wires grow from the bases of identical cylindrical pores in an insulating template, covered by a stagnant layer with a stirred bath beyond. Ions move by Fick diffusion alone, with quasi-steady linear concentration profiles in pore and layer. Dq is the diffusivity, cq the bath concentration, cmq the concentration at the pore mouths, pq the open fraction of the template face and delq the layer thickness. gq is the length of the liquid column from wire tip to mouth (template thickness minus wire height). dq stands for pq·delq, the pore length equivalent to the layer. Under diffusion control the tip concentration is zero. For a first-order tip reaction with rate constant kq, Jk is the flux toward the tip per unit pore cross-section, and the tip concentration is Jk/kq. The quantities Dq, cq, pq, delq, gq, dq and kq are positive.
-/

open Real

namespace SteadyIonFluxToANanowire

/-- Under diffusion control, with the mouth concentration cmq = cq·gq/(gq + pq·delq), the pore flux Dq·cmq/gq times the open fraction pq equals the flux Dq·(cq − cmq)/delq across the stagnant layer. -/
theorem mouth_concentration_balances_pore_and_layer_fluxes (gq pq delq Dq cq cmq : ℝ) (hgq : 0 < gq) (hpq : 0 < pq) (hdelq : 0 < delq)
    (hDq : 0 < Dq) (hcq : 0 < cq) (ecmq : cmq = cq * gq / (gq + pq * delq)) :
    pq * Dq * cmq / gq = Dq * (cq - cmq) / delq := by
  subst ecmq
  field_simp
  ring

/-- Under diffusion control, with the mouth concentration cmq = cq·gq/(gq + pq·delq), the pore flux Dq·cmq/gq equals the flux that the full bath concentration drives through a liquid column of length gq + pq·delq. -/
theorem outer_layer_acts_as_extra_pore_length (gq pq delq Dq cq cmq : ℝ) (hgq : 0 < gq) (hpq : 0 < pq) (hdelq : 0 < delq)
    (hDq : 0 < Dq) (hcq : 0 < cq) (ecmq : cmq = cq * gq / (gq + pq * delq)) :
    Dq * cmq / gq = Dq * cq / (gq + pq * delq) := by
  subst ecmq
  field_simp

/-- The flux Jk = Dq·cq/(gq + dq + Dq/kq) equals the diffusion flux over the length gq + dq from the bath concentration cq to the tip concentration Jk/kq of a first-order reaction. -/
theorem first_order_reaction_flux_equals_diffusion_flux (dq gq Dq cq kq Jk : ℝ) (hdq : 0 < dq) (hgq : 0 < gq) (hDq : 0 < Dq) (hcq : 0 < cq)
    (hkq : 0 < kq) (eJk : Jk = Dq * cq / (gq + dq + Dq / kq)) :
    Dq * (cq - Jk / kq) / (gq + dq) = Jk := by
  subst eJk
  field_simp
  ring

end SteadyIonFluxToANanowire
